import Mathlib

/-!
# Fluorescence anisotropy of a rotating sphere: steps around the Perrin equation

Randomly oriented fluorescent molecules, excited by weak linearly polarised light, decay with a single lifetime ts and rotate isotropically with diffusion coefficient Ds. The anisotropy is (I∥ − I⊥)/(I∥ + 2I⊥), with emission intensities polarised parallel and perpendicular to the excitation. The symbol rs, taken positive, is the initial anisotropy, or any anisotropy in the two intensity-ratio theorems; t is the time after a pulse.

Each molecule is a sphere of radius aa in a Newtonian liquid of viscosity et that sticks to its surface; inertia is neglected. The sphere's angular velocity is om, sr is the distance from its centre, and chi is the polar angle from the rotation axis. The rotational friction coefficient is zf, the thermal energy is kT, and U0 is the amplitude of a test potential U0·cos(gam), where gam is the angle between emission dipole and excitation polarisation.
-/

open Real

namespace FluorescenceAnisotropyOfARotatingSphere

/-- The function exp(−t/ts)·rs·exp(−6·Ds·t), proportional to I∥ − I⊥ after a pulse, has a time derivative equal to −(1/ts + 6·Ds) times itself. -/
theorem difference_signal_decay_rate (t ts Ds rs : ℝ) (ht : 0 < t) (hts : 0 < ts) (hDs : 0 < Ds) (hrs : 0 < rs) :
    deriv (fun t ↦ exp ((-t) / ts) * rs * exp ((-6) * Ds * t)) t = (-(1 / ts + 6 * Ds)) * exp ((-t) / ts) * rs * exp ((-6) * Ds * t) := by
  have hder : HasDerivAt (fun t ↦ exp ((-t) / ts) * rs * exp ((-6) * Ds * t)) _ t :=
    (((hasDerivAt_id' _).fun_neg.div_const ts).exp.mul_const rs).fun_mul ((hasDerivAt_id' _).const_mul ((-6) * Ds)).exp
  rw [hder.deriv]
  ring

/-- The intensity ratio I∥/I⊥ = (1 + 2·rs)/(1 − rs), inserted in (I∥ − I⊥)/(I∥ + 2I⊥), gives the anisotropy rs. -/
theorem intensity_ratio_gives_anisotropy (rs : ℝ) (hrs : 0 < rs) (hne : (1 + 2 * rs) / (1 - rs) + 2 ≠ 0) (hne1 : 1 - rs ≠ 0) :
    ((1 + 2 * rs) / (1 - rs) - 1) / ((1 + 2 * rs) / (1 - rs) + 2) = rs := by
  field_simp
  ring

/-- For the intensity ratio I∥/I⊥ = (1 + 2·rs)/(1 − rs), the degree of polarisation (I∥ − I⊥)/(I∥ + I⊥) equals 3·rs/(2 + rs). -/
theorem intensity_ratio_gives_degree_of_polarisation (rs : ℝ) (hrs : 0 < rs) (hne : (1 + 2 * rs) / (1 - rs) + 1 ≠ 0) (hne1 : 1 - rs ≠ 0) :
    ((1 + 2 * rs) / (1 - rs) - 1) / ((1 + 2 * rs) / (1 - rs) + 1) = 3 * rs / (2 + rs) := by
  grind

/-- Let p and p₀ be the degrees of polarisation 3r/(2 + r) for the steady Perrin anisotropy r = rs/(1 + 6·Ds·ts) and for the initial anisotropy r = rs. Then 1/p − 1/3 = (1/p₀ − 1/3)(1 + 3·ts/ρ), with ρ = 1/(2·Ds). -/
theorem perrin_equation_in_polarisation_form (ts Ds rs : ℝ) (hts : 0 < ts) (hDs : 0 < Ds) (hrs : 0 < rs) :
    (2 + rs / (1 + 6 * Ds * ts)) / (3 * rs / (1 + 6 * Ds * ts)) - 1 / 3 = ((2 + rs) / (3 * rs) - 1 / 3) * (1 + 3 * ts * 2 * Ds) := by
  field_simp
  ring

/-- For the azimuthal flow v = om·aa³·sin(chi)/sr² around the sphere, the shear stress et·sr·∂(v/sr)/∂sr at the surface sr = aa equals −3·et·om·sin(chi). -/
theorem shear_stress_on_rotating_sphere (chi et om aa : ℝ) (het : 0 < et) (hom : 0 < om) (haa : 0 < aa) :
    et * aa * deriv (fun sr ↦ om * aa ^ 3 * sin chi / sr ^ 3) aa = (-3) * et * om * sin chi := by
  have hder : HasDerivAt (fun sr ↦ om * aa ^ 3 * sin chi / sr ^ 3) _ aa :=
    (hasDerivAt_const _ (om * aa ^ 3 * sin chi)).fun_div ((hasDerivAt_id' _).fun_pow 3) (by positivity)
  rw [hder.deriv]
  field_simp
  ring

/-- For the potential U = U0·cos(gam) and the Boltzmann weight n = exp(−U/kT), the diffusion and drift flux −Ds·n′ − U′·n/zf equals n·U′·(Ds/kT − 1/zf). Primes denote derivatives with respect to gam. -/
theorem flux_of_boltzmann_distribution_in_cosine_potential (gam Ds kT zf U0 : ℝ) (hDs : 0 < Ds) (hkT : 0 < kT) (hzf : 0 < zf) (hU0 : 0 < U0) :
    (-Ds) * deriv (fun gam ↦ exp ((-U0) * cos gam / kT)) gam - deriv (fun gam ↦ U0 * cos gam) gam / zf * exp ((-U0) * cos gam / kT) = exp ((-U0) * cos gam / kT) * ((-U0) * sin gam) * (Ds / kT - 1 / zf) := by
  have hder1 : HasDerivAt (fun gam ↦ exp ((-U0) * cos gam / kT)) _ gam :=
    (((hasDerivAt_id' _).cos.const_mul (-U0)).div_const kT).exp
  have hder2 : HasDerivAt (fun gam ↦ U0 * cos gam) _ gam :=
    (hasDerivAt_id' _).cos.const_mul U0
  rw [hder1.deriv, hder2.deriv]
  ring

/-- With the rotational diffusion coefficient D = kT/(8π·et·aa³), the correlation time 1/(6D) equals et·V/kT, where V = 4π·aa³/3 is the volume of the sphere. -/
theorem rotational_correlation_time_of_sphere (et aa kT : ℝ) (het : 0 < et) (haa : 0 < aa) (hkT : 0 < kT) :
    1 / (6 * kT / (8 * π * et * aa ^ 3)) = et * (4 * π * aa ^ 3 / 3) / kT := by
  field_simp
  ring

end FluorescenceAnisotropyOfARotatingSphere
